import Mathlib

/-!
# Site blocking and drift of an interstitial ion in a diamond lattice

An ion, modelling lithium in germanium, jumps between tetrahedral sites of a rigid diamond lattice with cubic cell edge a. Without a field, it jumps at rate w to each of four neighbours. From an A site (one of two sublattices) the jump vectors are (a/4)(1,1,1), (a/4)(1,−1,−1), (a/4)(−1,1,−1) and (a/4)(−1,−1,1).

In the first theorem there is no field, jumps onto occupied sites are forbidden, and X and Y are the occupations (0 or 1) of two neighbouring sites.

In the second, a single ion of charge e moves in a uniform field ℰ at temperature T. With the barrier top midway between sites and the attempt frequency unchanged, a jump s has rate w·exp(b·s), where b = eℰ/(2k_BT) and k_B is Boltzmann's constant. Here b = eps·(nx, ny, nz): the vector (nx, ny, nz) gives the field's direction and eps scales its strength.
-/

open Real

namespace SiteBlockingAndDriftOfAn

/-- The net flow between two neighbouring sites in units of w, X(1 − Y) − Y(1 − X), equals the difference X − Y of their occupations: the blocking terms cancel. -/
theorem blocking_terms_cancel_in_net_flow (X Y : ℝ) :
    X * (1 - Y) - Y * (1 - X) = X - Y := by
  ring

/-- The x component of the mean velocity on an A site is the sum over the four jumps of rate times x displacement. Its derivative with respect to eps at eps = 0 is w·a²·nx/4. -/
theorem drift_velocity_x_derivative_at_zero_field (a w nx ny nz : ℝ) (ha : 0 < a) (hw : 0 < w) :
    deriv (fun eps ↦ w * a / 4 * (exp (eps * a * (nx + ny + nz) / 4) + exp (eps * a * (nx - ny - nz) / 4) - exp (eps * a * ((-nx) + ny - nz) / 4) - exp (eps * a * ((-nx) - ny + nz) / 4))) 0 = w * a ^ 2 * nx / 4 := by
  have hder : HasDerivAt (fun eps ↦ w * a / 4 * (exp (eps * a * (nx + ny + nz) / 4) + exp (eps * a * (nx - ny - nz) / 4) - exp (eps * a * ((-nx) + ny - nz) / 4) - exp (eps * a * ((-nx) - ny + nz) / 4))) _ 0 :=
    (((((((hasDerivAt_id' _).mul_const a).mul_const (nx + ny + nz)).div_const 4).exp.fun_add ((((hasDerivAt_id' _).mul_const a).mul_const (nx - ny - nz)).div_const 4).exp).fun_sub ((((hasDerivAt_id' _).mul_const a).mul_const ((-nx) + ny - nz)).div_const 4).exp).fun_sub ((((hasDerivAt_id' _).mul_const a).mul_const ((-nx) - ny + nz)).div_const 4).exp).const_mul (w * a / 4)
  rw [hder.deriv]
  simp
  ring

end SiteBlockingAndDriftOfAn
